import Mathlib

/-!
# Dopant implanted into a surface that recedes by sputtering

A constant flux jj of dopant atoms strikes a solid at normal incidence. Each incident atom sputters y host atoms. A fraction rho is reflected; the rest stop at depths x below the instantaneous surface and stay fixed relative to the surrounding host. The yield, reflection and stopping distribution do not change with fluence.

The first theorem concerns the model stopping density p(x) = πx/(2a²)·exp(−πx²/(4a²)), where a is the mean stopping depth.

The second concerns the steady state for any stopping density, with additive atomic volumes: 1/b per host atom and om/b per dopant atom, where b is the number density of the pure host. Here q is the fraction of stopped atoms deposited deeper than the depth considered. With r = (1 − rho)/y, the steady dopant concentration there is c = b·r·q/(1 + om·r·q), and the host density is b − om·c.
-/

open Real

namespace DopantImplantedIntoASurfaceThat

/-- For positive depth x and mean stopping depth a, minus the derivative with respect to x of S(x) = exp(−πx²/(4a²)) equals the model stopping density p(x). -/
theorem neg_deriv_gaussian_tail_eq_stopping_density (x a : ℝ) (hx : 0 < x) (ha : 0 < a) :
    -deriv (fun x ↦ exp ((-π) * x ^ 2 / (4 * a ^ 2))) x = π * x / (2 * a ^ 2) * exp ((-π) * x ^ 2 / (4 * a ^ 2)) := by
  have hder : HasDerivAt (fun x ↦ exp ((-π) * x ^ 2 / (4 * a ^ 2))) _ x :=
    ((((hasDerivAt_id' _).fun_pow 2).const_mul (-π)).div_const (4 * a ^ 2)).exp
  rw [hder.deriv]
  ring

/-- The steady host density b − om·c, multiplied by the local speed towards the surface taken as jj·(y + om·(1 − rho)·q)/b, equals the sputtered host flux y·jj. This holds for positive b, y, q, jj, om and rho with 1 + om·r·q ≠ 0. -/
theorem steady_host_density_mul_speed_eq_sputtered_flux (b y q jj om rho : ℝ) (hb : 0 < b) (hy : 0 < y) (hq : 0 < q) (hjj : 0 < jj)
    (hom : 0 < om) (hrho : 0 < rho) (hne : 1 + om * (1 - rho) / y * q ≠ 0) :
    (b - om * b * (1 - rho) / y * q / (1 + om * (1 - rho) / y * q)) * jj * (y + om * (1 - rho) * q) / b = y * jj := by
  grind

end DopantImplantedIntoASurfaceThat
